import Mathlib

/-!
# Release of silica particles from the wall of a purged gas line

Silica particles leave the wall of a steel gas line under a turbulent nitrogen purge, independently and without returning. A particle with adhesion barrier Qb leaves with probability per unit time k = ff·exp(−Qb/Ee), where ff is the attempt frequency and Ee the flow's fluctuation energy. It remains at time tt with probability exp(−k·tt).

Initial barriers have the lognormal density g(Qb) = exp(−[ln(Qb/Qs)]²/(2ss²))/(√(2π)·ss·Qb), with median Qs and logarithmic width ss. With Ls = ln(ff·tt), the barrier Ee·Ls marks the front between released and remaining particles. Further, x = (Qb − Ee·Ls)/Ee, zs = ln(Ee·Ls/Qs)/ss and bs = −(1 + zs/ss)/Ls.

The release rate divided by the initial particle number is taken as Rs = Ee·g(Ee·Ls)/tt, an approximation for ff·tt ≫ 1 and g varying little over a range Ee. The sensitivity of Rs to a parameter p is (p/Rs)·∂Rs/∂p, other parameters fixed.
-/

open Real

namespace ReleaseOfSilicaParticlesFromThe

/-- For a particle with barrier Qb, minus the time derivative of the survival probability exp(−k·tt) equals k·exp(−k·tt). -/
theorem neg_time_deriv_survival_eq_rate_mul_survival (Qb Ee ff tt : ℝ) (hQb : 0 < Qb) (hEe : 0 < Ee) (hff : 0 < ff) (htt : 0 < tt) :
    -deriv (fun tt ↦ exp ((-ff) * tt * exp ((-Qb) / Ee))) tt = ff * exp ((-Qb) / Ee) * exp ((-ff) * tt * exp ((-Qb) / Ee)) := by
  have hder : HasDerivAt (fun tt ↦ exp ((-ff) * tt * exp ((-Qb) / Ee))) _ tt :=
    (((hasDerivAt_id' _).const_mul (-ff)).mul_const (exp ((-Qb) / Ee))).exp
  rw [hder.deriv]
  ring

/-- The survival probability exp(−e⁻ˣ), written in terms of the scaled distance x of the barrier from the front, has the derivative exp(−x − e⁻ˣ) with respect to x. -/
theorem deriv_survival_across_front (x : ℝ) :
    deriv (fun x ↦ exp (-exp (-x))) x = exp ((-x) - exp (-x)) := by
  have hder : HasDerivAt (fun x ↦ exp (-exp (-x))) _ x :=
    (hasDerivAt_id' _).fun_neg.exp.fun_neg.exp
  rw [hder.deriv]
  simp only [Real.exp_add, Real.exp_sub, Real.exp_neg]
  field_simp

/-- For the lognormal density, the approximate release rate Rs equals exp(−zs²/2)/(√(2π)·ss·Ls·tt). -/
theorem lognormal_release_rate_in_terms_of_front_position (Ee Qs ss ff tt Ls Rs zs : ℝ) (hEe : 0 < Ee) (hQs : 0 < Qs) (hss : 0 < ss) (hff : 0 < ff)
    (htt : 0 < tt) (hne : √(2 * π) * ss * (Ee * Ls) ≠ 0) (hne1 : √(2 * π) * ss * Ls * tt ≠ 0)
    (eLs : Ls = log (ff * tt))
    (eRs : Rs = Ee * (exp ((-(log (Ee * Ls / Qs)) ^ 2) / (2 * ss ^ 2)) / (√(2 * π) * ss * (Ee * Ls))) / tt)
    (ezs : zs = log (Ee * Ls / Qs) / ss) :
    Rs = exp ((-zs ^ 2) / 2) / (√(2 * π) * ss * Ls * tt) := by
  subst ezs eRs eLs
  field_simp

/-- At the front Qb = Ee·Ls, the scaled relative slope Ee·(dg/dQb)/g of the lognormal density equals bs = −(1 + zs/ss)/Ls. -/
theorem scaled_log_slope_of_density_at_front (Ee Qs ss ff tt Ls zs bs : ℝ) (hEe : 0 < Ee) (hQs : 0 < Qs) (hss : 0 < ss) (hff : 0 < ff)
    (htt : 0 < tt) (hne : Ls ≠ 0)
    (hne1 : exp ((-(log (Ee * Ls / Qs)) ^ 2) / (2 * ss ^ 2)) / (√(2 * π) * ss * (Ee * Ls)) ≠ 0)
    (hne2 : √(2 * π) * ss * (Ee * Ls) ≠ 0) (eLs : Ls = log (ff * tt))
    (ezs : zs = log (Ee * Ls / Qs) / ss) (ebs : bs = (-(1 + zs / ss)) / Ls) :
    Ee * deriv (fun Qb ↦ exp ((-(log (Qb / Qs)) ^ 2) / (2 * ss ^ 2)) / (√(2 * π) * ss * Qb)) (Ee * Ls) / (exp ((-(log (Ee * Ls / Qs)) ^ 2) / (2 * ss ^ 2)) / (√(2 * π) * ss * (Ee * Ls))) = bs := by
  subst ebs ezs eLs
  have hder : HasDerivAt (fun Qb ↦ exp ((-(log (Qb / Qs)) ^ 2) / (2 * ss ^ 2)) / (√(2 * π) * ss * Qb)) _ (Ee * log (ff * tt)) :=
    (((((hasDerivAt_id' _).div_const Qs).log (by positivity)).fun_pow 2).fun_neg.div_const (2 * ss ^ 2)).exp.fun_div ((hasDerivAt_id' _).const_mul (√(2 * π) * ss)) (by positivity)
  rw [hder.deriv]
  field_simp
  ring

/-- The sensitivity of the approximate release rate Rs to the attempt frequency ff equals bs. -/
theorem release_rate_sensitivity_to_attempt_frequency (Ee Qs ss ff tt Ls Rs zs bs : ℝ) (hEe : 0 < Ee) (hQs : 0 < Qs) (hss : 0 < ss)
    (hff : 0 < ff) (htt : 0 < tt) (hne : √(2 * π) * ss * (Ee * Ls) ≠ 0) (hne1 : Ls ≠ 0)
    (hne2 : Rs ≠ 0) (hne3 : √(2 * π) * ss * (Ee * log (ff * tt)) ≠ 0)
    (eLs : Ls = log (ff * tt))
    (eRs : Rs = Ee * (exp ((-(log (Ee * Ls / Qs)) ^ 2) / (2 * ss ^ 2)) / (√(2 * π) * ss * (Ee * Ls))) / tt)
    (ezs : zs = log (Ee * Ls / Qs) / ss) (ebs : bs = (-(1 + zs / ss)) / Ls) :
    ff * deriv (fun ff ↦ Ee * (exp ((-(log (Ee * log (ff * tt) / Qs)) ^ 2) / (2 * ss ^ 2)) / (√(2 * π) * ss * (Ee * log (ff * tt)))) / tt) ff / Rs = bs := by
  subst ebs ezs eRs eLs
  have hder : HasDerivAt (fun ff ↦ Ee * (exp ((-(log (Ee * log (ff * tt) / Qs)) ^ 2) / (2 * ss ^ 2)) / (√(2 * π) * ss * (Ee * log (ff * tt)))) / tt) _ ff :=
    ((((((((((hasDerivAt_id' _).mul_const tt).log (by positivity)).const_mul Ee).div_const Qs).log (by positivity)).fun_pow 2).fun_neg.div_const (2 * ss ^ 2)).exp.fun_div (((((hasDerivAt_id' _).mul_const tt).log (by positivity)).const_mul Ee).const_mul (√(2 * π) * ss)) hne3).const_mul Ee).div_const tt
  rw [hder.deriv]
  field_simp
  ring

/-- The sensitivity of the approximate release rate Rs to the logarithmic width ss, at fixed median, equals zs² − 1. -/
theorem release_rate_sensitivity_to_distribution_width (Ee Qs ss ff tt Ls Rs zs : ℝ) (hEe : 0 < Ee) (hQs : 0 < Qs) (hss : 0 < ss) (hff : 0 < ff)
    (htt : 0 < tt) (hne : √(2 * π) * ss * (Ee * Ls) ≠ 0) (hne1 : Rs ≠ 0)
    (hne2 : √(2 * π) * ss * (Ee * log (ff * tt)) ≠ 0) (eLs : Ls = log (ff * tt))
    (eRs : Rs = Ee * (exp ((-(log (Ee * Ls / Qs)) ^ 2) / (2 * ss ^ 2)) / (√(2 * π) * ss * (Ee * Ls))) / tt)
    (ezs : zs = log (Ee * Ls / Qs) / ss) :
    ss * deriv (fun ss ↦ Ee * (exp ((-(log (Ee * log (ff * tt) / Qs)) ^ 2) / (2 * ss ^ 2)) / (√(2 * π) * ss * (Ee * log (ff * tt)))) / tt) ss / Rs = zs ^ 2 - 1 := by
  subst ezs eRs eLs
  have hder : HasDerivAt (fun ss ↦ Ee * (exp ((-(log (Ee * log (ff * tt) / Qs)) ^ 2) / (2 * ss ^ 2)) / (√(2 * π) * ss * (Ee * log (ff * tt)))) / tt) _ ss :=
    ((((hasDerivAt_const _ (-(log (Ee * log (ff * tt) / Qs)) ^ 2)).fun_div (((hasDerivAt_id' _).fun_pow 2).const_mul 2) (by positivity)).exp.fun_div (((hasDerivAt_id' _).const_mul (√(2 * π))).mul_const (Ee * log (ff * tt))) hne2).const_mul Ee).div_const tt
  rw [hder.deriv]
  grind

/-- The derivative of a particle's escape rate k with respect to the fluctuation energy Ee equals k·Qb/Ee². -/
theorem deriv_escape_rate_wrt_fluctuation_energy (Qb Ee ff : ℝ) (hQb : 0 < Qb) (hEe : 0 < Ee) (hff : 0 < ff) :
    deriv (fun Ee ↦ ff * exp ((-Qb) / Ee)) Ee = ff * exp ((-Qb) / Ee) * Qb / Ee ^ 2 := by
  have hder : HasDerivAt (fun Ee ↦ ff * exp ((-Qb) / Ee)) _ Ee :=
    ((hasDerivAt_const _ (-Qb)).fun_div (hasDerivAt_id' _) (by positivity)).exp.const_mul ff
  rw [hder.deriv]
  ring

end ReleaseOfSilicaParticlesFromThe
